import Mathlib

/-!
# Dissolution of a sphere in the stationary-interface approximation

A sphere of initial radius R₀ and solute concentration c_P dissolves in an infinite matrix, initially at concentration c_M. The matrix at the interface is held at c_I, with c_M < c_I < c_P. The diffusivity D and the three concentrations are constant; capillarity, strain and volume change are excluded. The flux is that of a fixed interface, taken at the current radius R.

The symbol k is 2(c_I − c_M)/(c_P − c_I). At time t, s = √(Dt)/R₀ is the square root of the dimensionless time, ρ = R/R₀ is the reduced radius, and u = ρ/s = R/√(Dt). In these variables the rate law is dρ/ds = −k/√π − k·s/ρ.
-/

open Real

namespace DissolutionOfASphereInThe

/-- At s = 0, the short-time expression ρ = 1 − k·s/√π − k·s²/2 satisfies the rate law dρ/ds = −k/√π − k·s/ρ. -/
theorem short_time_radius_satisfies_rate_law_at_start (k : ℝ) (hk : 0 < k) (hne : 1 - k * 0 / √π - k * 0 ^ 2 / 2 ≠ 0) :
    deriv (fun s ↦ 1 - k * s / √π - k * s ^ 2 / 2) 0 + k / √π + k * 0 / (1 - k * 0 / √π - k * 0 ^ 2 / 2) = 0 := by
  have hder : HasDerivAt (fun s ↦ 1 - k * s / √π - k * s ^ 2 / 2) _ 0 :=
    ((((hasDerivAt_id' _).const_mul k).div_const (√π)).const_sub 1).fun_sub ((((hasDerivAt_id' _).fun_pow 2).const_mul k).div_const 2)
  rw [hder.deriv]
  ring

/-- If s·du/ds is set to −(u² + k·u/√π + k)/u, then u + s·du/ds, which is dρ/ds for ρ = u·s, equals −k/u − k/√π. -/
theorem separated_law_recovers_radius_rate (k u : ℝ) (hk : 0 < k) (hu : 0 < u) :
    u - (u ^ 2 + k * u / √π + k) / u = (-k) / u - k / √π := by
  field_simp
  ring

end DissolutionOfASphereInThe
